import Mathlib

/-!
# Two-band superconductor: charged and neutral modes, and a ring with a phase soliton

A two-band superconductor has phase stiffnesses k1, k2 > 0; u1, u2 are the components, along one direction, of the bands' gauge-invariant phase gradients. Two thin layers, acting as the bands, form a narrow ring of width w0 and circumference c0, threaded by an applied flux p; the ring's own field is neglected. p0 = h/2e is the flux quantum, kt = k1 + k2 the total stiffness (integrated over thickness), f0 = k1/kt, and x = p/p0. With ε = 2π²·kt·w0/c0, the following ring energies are taken as premises. The states with phase windings (0,0) and (1,1) have energies εx² and ε(x − 1)². The soliton state (1,0), where only the first layer's phase winds once, has the charged-mode energy ε(x − f0)² plus a flux-independent neutral energy. The ring current is minus the derivative of the energy with respect to p.
-/

open Real

namespace TwoBandSuperconductorChargedAndNeutral

/-- The gradient energy of the two bands equals a charged part, with stiffness k1 + k2 and the weighted gradient (k1·u1 + k2·u2)/(k1 + k2), plus a neutral part, with stiffness k1·k2/(k1 + k2) and the gradient difference u1 − u2. -/
theorem gradient_energy_splits_into_charged_and_neutral_modes (k1 k2 u1 u2 : ℝ) (hk1 : 0 < k1) (hk2 : 0 < k2) :
    k1 * u1 ^ 2 / 2 + k2 * u2 ^ 2 / 2 = (k1 * u1 + k2 * u2) ^ 2 / (2 * (k1 + k2)) + k1 * k2 / (k1 + k2) * (u1 - u2) ^ 2 / 2 := by
  field_simp
  ring

/-- The ring current of the soliton state, minus the derivative of its charged-mode energy with respect to the applied flux p, equals 4π²·kt·w0/(c0·p0) times (f0 − p/p0). -/
theorem soliton_state_current_linear_in_flux (kt w0 c0 p0 p f0 : ℝ) (hkt : 0 < kt) (hw0 : 0 < w0) (hc0 : 0 < c0) (hp0 : 0 < p0) :
    -deriv (fun p ↦ 2 * π ^ 2 * kt * w0 / c0 * (p / p0 - f0) ^ 2) p = 4 * π ^ 2 * kt * w0 / (c0 * p0) * (f0 - p / p0) := by
  have hder : HasDerivAt (fun p ↦ 2 * π ^ 2 * kt * w0 / c0 * (p / p0 - f0) ^ 2) _ p :=
    ((((hasDerivAt_id' _).div_const p0).sub_const f0).fun_pow 2).const_mul (2 * π ^ 2 * kt * w0 / c0)
  rw [hder.deriv]
  ring

/-- In units of ε, the energies of the states (0,0) and (1,1), weighted by 1 − f0 and f0, add up to the charged-mode energy of the soliton state plus the flux-independent term f0(1 − f0). -/
theorem weighted_soliton_free_energies_eq_charged_energy_plus_offset (x f0 : ℝ) :
    (1 - f0) * x ^ 2 + f0 * (x - 1) ^ 2 = (x - f0) ^ 2 + f0 * (1 - f0) := by
  ring

end TwoBandSuperconductorChargedAndNeutral
